import Mathlib

/-!
# Subband energy and mobility exponent in a film with finite barriers

Carriers occupy the lowest subband of a flat well, a germanium film of mean thickness x between two identical insulating barriers. The barriers are finite but much higher than the subband energy. To leading order, each then acts as a hard wall displaced outward from its interface by a length d that does not depend on x. The subband energy, measured from the well bottom, is therefore taken as π²ħ²/(2m(x + 2d)²), where m is the quantization mass and hb stands for the reduced Planck constant ħ.

Fluctuations of the film thickness limit the mobility μ, which is taken as inversely proportional to the square of the derivative of the subband energy with respect to x. With all other parameters fixed, μ is proportional to (x + 2d)⁶.
-/

open Real

namespace SubbandEnergyAndMobilityExponentIn

/-- The derivative of the subband energy π²ħ²/(2m(x + 2d)²) with respect to the film thickness x, at fixed d, is −π²ħ²/(m(x + 2d)³). -/
theorem deriv_subband_energy_displaced_walls (x d m hb : ℝ) (hx : 0 < x) (hd : 0 < d) (hm : 0 < m) (hhb : 0 < hb) :
    deriv (fun x ↦ π ^ 2 * hb ^ 2 / (2 * m * (x + 2 * d) ^ 2)) x = (-π ^ 2) * hb ^ 2 / (m * (x + 2 * d) ^ 3) := by
  have hder : HasDerivAt (fun x ↦ π ^ 2 * hb ^ 2 / (2 * m * (x + 2 * d) ^ 2)) _ x :=
    (hasDerivAt_const _ (π ^ 2 * hb ^ 2)).fun_div ((((hasDerivAt_id' _).add_const (2 * d)).fun_pow 2).const_mul (2 * m)) (by positivity)
  rw [hder.deriv]
  field_simp
  ring

/-- For a mobility μ proportional to (x + 2d)⁶ with d fixed, the local thickness exponent d ln μ/d ln x, which equals x · d ln μ/dx, is 6x/(x + 2d). -/
theorem mobility_local_thickness_exponent (x d : ℝ) (hx : 0 < x) (hd : 0 < d) :
    x * deriv (fun x ↦ log ((x + 2 * d) ^ 6)) x = 6 * x / (x + 2 * d) := by
  have hder : HasDerivAt (fun x ↦ log ((x + 2 * d) ^ 6)) _ x :=
    (((hasDerivAt_id' _).add_const (2 * d)).fun_pow 6).log (by positivity)
  rw [hder.deriv]
  field_simp
  ring

end SubbandEnergyAndMobilityExponentIn
